import Mathlib

/-!
# Kapitza conductance: slab temperature profile and thermal occupation of harmonic leads

Heat crosses the interface between two bodies at z = 0. Two models are considered.

In the first, two initially uniform slabs with insulated outer faces obey Fourier's law. For a slab of thickness L, conductivity κ and heat capacity per volume c, the Laplace-transformed temperature change is ∓j̃(L/κ)·cosh(yu)/(y sinh y), where j̃ is the transformed interface flux. Here y = L√(sc/κ), s > 0 is the Laplace variable, and u = 1 − |z|/L runs from 0 at the outer face to 1 at the interface.

In the second, the bodies are semi-infinite harmonic leads whose incident waves are in equilibrium at temperature T. Here y = ħω is the energy of a quantum, u = k_BT is the thermal energy, and n̄ = 1/(exp(y/u) − 1) is the Bose–Einstein occupation.

Both derivatives are taken with respect to u at fixed y.
-/

open Real

namespace KapitzaConductanceSlabTemperatureProfileAnd

/-- For y > 0, the slab profile cosh(yu)/(y sinh y) has slope 1 with respect to the reduced position u at the interface, u = 1. -/
theorem slab_profile_has_unit_slope_at_interface (y : ℝ) (hy : 0 < y) :
    deriv (fun u ↦ cosh (y * u) / (y * sinh y)) 1 = 1 := by
  have hder : HasDerivAt (fun u ↦ cosh (y * u) / (y * sinh y)) _ 1 :=
    ((hasDerivAt_id' _).const_mul y).cosh.div_const (y * sinh y)
  rw [hder.deriv]
  field_simp

/-- For positive quantum energy y = ħω and thermal energy u = k_BT, the Bose–Einstein occupation n̄ satisfies y·∂n̄/∂u = (y/u)²·n̄(1 + n̄). -/
theorem bose_occupation_derivative_in_thermal_energy (y u : ℝ) (hy : 0 < y) (hu : 0 < u) (hne : exp (y / u) - 1 ≠ 0) :
    y * deriv (fun u ↦ 1 / (exp (y / u) - 1)) u = y ^ 2 / u ^ 2 / (exp (y / u) - 1) * (1 + 1 / (exp (y / u) - 1)) := by
  have hder : HasDerivAt (fun u ↦ 1 / (exp (y / u) - 1)) _ u :=
    (hasDerivAt_const _ 1).fun_div (((hasDerivAt_const _ y).fun_div (hasDerivAt_id' _) (by positivity)).exp.sub_const 1) hne
  rw [hder.deriv]
  field_simp
  ring

end KapitzaConductanceSlabTemperatureProfileAnd
